import Mathlib

/-!
# Film permittivity in the first-order ellipsometric response of a thin film

A thin film lies between an ambient of relative permittivity 1 and a semi-infinite substrate. The media are isotropic, homogeneous and nonmagnetic, with sharp, parallel interfaces, and film and substrate have real, positive permittivities. Light falls on the film obliquely, away from the Brewster angle of the bare substrate. An ellipsometer measures Δ, the phase of the ratio r_p/r_s of the reflection coefficients for p and s polarisation.

Here ef is the relative permittivity of the film (the square of its refractive index), es is that of the substrate, and √es is the refractive index of the substrate. The quantity g = (ef − 1)(es − ef)/ef is the factor through which the film permittivity enters the change in Δ caused by the film, to first order in film thickness.
-/

open Real

namespace FilmPermittivityInTheFirstOrder

/-- A film of permittivity es/ef has the same response factor g as a film of permittivity ef. -/
theorem response_factor_eq_at_conjugate_permittivity (ef es g : ℝ) (hef : 0 < ef) (hes : 0 < es) (eg : g = (ef - 1) * (es - ef) / ef) :
    (es / ef - 1) * (es - es / ef) / (es / ef) = g := by
  subst eg
  field_simp

/-- The response factor g equals the square of the substrate index minus one, (√es − 1)², less the term (ef − √es)²/ef. -/
theorem response_factor_eq_completed_square (ef es g : ℝ) (hef : 0 < ef) (hes : 0 < es) (eg : g = (ef - 1) * (es - ef) / ef) :
    g = (√es - 1) ^ 2 - (ef - √es) ^ 2 / ef := by
  subst eg
  grind

end FilmPermittivityInTheFirstOrder
